import Mathlib

/-!
# A faulty thermodynamic factor for interdiffusion in a regular Si–Ge solution

A stress-free silicon–germanium alloy is treated as a regular solution with Ge fraction x, Si fraction y = 1 − x and mixing energy W·x(1 − x) per atom. The symbol w stands for W/kT, with k Boltzmann's constant and T the temperature. The theorems assume x > 0 and w > 0. The activity coefficients are taken as given: ln γ_Ge = w(1 − x)² and ln γ_Si = w(1 − y)².

The thermodynamic factor in the interdiffusivity is 1 + x·d(ln γ_Ge)/dx. It is called Phi, and its value 1 − 2wx(1 − x) enters as a hypothesis. Dropping the factor x before the derivative gives the faulty factor 1 + d(ln γ_Ge)/dx; the same slip for Si gives 1 + d(ln γ_Si)/dy. The theorems evaluate these two faulty expressions and compare the first with Phi.
-/

open Real

namespace AFaultyThermodynamicFactorForInterdiffusion

/-- The faulty factor formed from germanium, 1 + d(ln γ_Ge)/dx, equals 1 − 2w(1 − x). -/
theorem faulty_factor_from_germanium (x w : ℝ) (hx : 0 < x) (hw : 0 < w) :
    1 + deriv (fun x ↦ w * (1 - x) ^ 2) x = 1 - 2 * w * (1 - x) := by
  have hder : HasDerivAt (fun x ↦ w * (1 - x) ^ 2) _ x :=
    (((hasDerivAt_id' _).const_sub 1).fun_pow 2).const_mul w
  rw [hder.deriv]
  ring

/-- The faulty factor formed from silicon, 1 + d(ln γ_Si)/dy, evaluated at the Si fraction y = 1 − x, equals 1 − 2wx. -/
theorem faulty_factor_from_silicon (x w : ℝ) (hx : 0 < x) (hw : 0 < w) :
    1 + deriv (fun y ↦ w * (1 - y) ^ 2) (1 - x) = 1 - 2 * w * x := by
  have hder : HasDerivAt (fun y ↦ w * (1 - y) ^ 2) _ (1 - x) :=
    (((hasDerivAt_id' _).const_sub 1).fun_pow 2).const_mul w
  rw [hder.deriv]
  ring

/-- The faulty factor 1 + d(ln γ_Ge)/dx minus the thermodynamic factor Phi = 1 − 2wx(1 − x) equals −2w(1 − x)². -/
theorem faulty_germanium_factor_minus_thermodynamic_factor (x w Phi : ℝ) (hx : 0 < x) (hw : 0 < w) (ePhi : Phi = 1 - 2 * w * x * (1 - x)) :
    1 + deriv (fun x ↦ w * (1 - x) ^ 2) x - Phi = (-2) * w * (1 - x) ^ 2 := by
  subst ePhi
  have hder : HasDerivAt (fun x ↦ w * (1 - x) ^ 2) _ x :=
    (((hasDerivAt_id' _).const_sub 1).fun_pow 2).const_mul w
  rw [hder.deriv]
  ring

end AFaultyThermodynamicFactorForInterdiffusion
